import Mathlib

/-!
# Thermal stress of a copper via in a wafer: elastic identities

A cylindrical copper via of radius a is bonded into a wafer and ends flush with its free surface. Both are linearly elastic and isotropic, sharing Young's modulus Es, Poisson's ratio nu, shear modulus Gs = Es/(2(1+nu)), bulk modulus Ks = Es/(3(1−2nu)) and Lamé constant lam = Ks − 2Gs/3. The copper carries the thermal misfit strain ep; r is the distance from the axis.

For an infinite cylinder without axial strain, the radial displacement is uin = As·r inside and As·a²/r outside, with As = (1+nu)·ep/(2(1−nu)). The surface is freed by adding the outward traction 4·Gs·As on the via's end. For r > a this acts like a central point force, whose radial surface displacement ucorr is taken from Boussinesq's solution.

The theorems assume Es, nu, ep, a and r positive and denominators nonzero.
-/

open Real

namespace ThermalStressOfACopperVia

/-- With As = (1+nu)·ep/(2(1−nu)), the radial stress inside the infinite via, 2(lam+Gs)·As − 3·Ks·ep, equals the radial stress −2·Gs·As just outside its wall. -/
theorem radial_stress_continuous_at_via_wall (Es ep nu As Gs Ks lam : ℝ) (hEs : 0 < Es) (hep : 0 < ep) (hnu : 0 < nu)
    (hne : 2 * (1 - nu) ≠ 0) (hne1 : 3 * (1 - 2 * nu) ≠ 0)
    (eAs : As = (1 + nu) * ep / (2 * (1 - nu))) (eGs : Gs = Es / (2 * (1 + nu)))
    (eKs : Ks = Es / (3 * (1 - 2 * nu))) (elam : lam = Ks - 2 * Gs / 3) :
    2 * (lam + Gs) * As - 3 * Ks * ep = (-2) * Gs * As := by
  subst elam eKs eGs eAs
  grind

/-- For the radial displacement uin = As·r, the axial stress inside the infinite via, lam·(d uin/dr + uin/r) − 3·Ks·ep, equals −4·Gs·As. -/
theorem axial_stress_inside_via (r Es ep nu As Gs Ks lam uin : ℝ) (hr : 0 < r) (hEs : 0 < Es) (hep : 0 < ep)
    (hnu : 0 < nu) (hne : 2 * (1 - nu) ≠ 0) (hne1 : 3 * (1 - 2 * nu) ≠ 0)
    (eAs : As = (1 + nu) * ep / (2 * (1 - nu))) (eGs : Gs = Es / (2 * (1 + nu)))
    (eKs : Ks = Es / (3 * (1 - 2 * nu))) (elam : lam = Ks - 2 * Gs / 3) (euin : uin = As * r) :
    lam * (deriv (fun r ↦ (1 + nu) * ep / (2 * (1 - nu)) * r) r + uin / r) - 3 * Ks * ep = (-4) * Gs * As := by
  subst euin elam eKs eGs eAs
  have hder : HasDerivAt (fun r ↦ (1 + nu) * ep / (2 * (1 - nu)) * r) _ r :=
    (hasDerivAt_id' _).const_mul ((1 + nu) * ep / (2 * (1 - nu)))
  rw [hder.deriv]
  grind

/-- Boussinesq's radial surface displacement (1−2nu)·P/(4π·Gs·r), evaluated for the point force P = π·a²·4·Gs·As, simplifies to (1−2nu)·As·a²/r. -/
theorem boussinesq_displacement_for_via_end_load (r a Es ep nu As Gs ucorr : ℝ) (hr : 0 < r) (ha : 0 < a) (hEs : 0 < Es) (hep : 0 < ep)
    (hnu : 0 < nu) (hne : 2 * (1 - nu) ≠ 0) (eAs : As = (1 + nu) * ep / (2 * (1 - nu)))
    (eGs : Gs = Es / (2 * (1 + nu)))
    (eucorr : ucorr = (1 - 2 * nu) * (π * a ^ 2 * 4 * Gs * As) / (4 * π * Gs * r)) :
    ucorr = (1 - 2 * nu) * As * a ^ 2 / r := by
  subst eucorr eGs eAs
  field_simp

/-- The bulk and shear moduli of the isotropic solid give Young's modulus as Es = 9·Ks·Gs/(3·Ks + Gs). -/
theorem young_modulus_from_bulk_and_shear_moduli (Es nu Gs Ks : ℝ) (hEs : 0 < Es) (hnu : 0 < nu) (hne : 3 * (1 - 2 * nu) ≠ 0)
    (hne1 : 3 * Ks + Gs ≠ 0) (eGs : Gs = Es / (2 * (1 + nu)))
    (eKs : Ks = Es / (3 * (1 - 2 * nu))) :
    9 * Ks * Gs / (3 * Ks + Gs) = Es := by
  subst eKs eGs
  grind

end ThermalStressOfACopperVia
